import Mathlib

/-!
# Driving pressure and critical-radius free energy in surface-energy-driven abnormal grain growth

A film of uniform thickness H consists of a fixed matrix of equal regular hexagonal grains with inscribed-circle radius rho, and one favoured cylindrical grain of radius r. All grains span the film and have equal bulk free energy per volume. All boundaries are vertical, with energy g per boundary area; averaged, the matrix boundaries store g·H/rho per film area. The face energy (top surface plus substrate interface, per film area) is gm in the matrix and gm − D in the favoured grain, so D is its advantage. Up to a constant, a patch of area A containing the cylinder has free energy

F(r) = (A − πr²)(gm + g·H/rho) + πr²(gm − D) + 2πr·H·g,

the sum of matrix, cylinder-face and cylinder-wall contributions. Rcs = g/(D/H + g/rho) is the critical radius. All parameters are positive.
-/

open Real

namespace DrivingPressureAndCriticalRadiusFree

/-- For r > 0, the driving pressure on the cylinder wall, the free energy released per unit volume swept −(dF/dr)/(2πr·H), equals D/H + g/rho − g/r. -/
theorem driving_pressure_on_grain_wall (r rho H g D A gm : ℝ) (hr : 0 < r) (hrho : 0 < rho) (hH : 0 < H) (hg : 0 < g)
    (hD : 0 < D) (hA : 0 < A) (hgm : 0 < gm) :
    (-deriv (fun r ↦ (A - π * r ^ 2) * (gm + g * H / rho) + π * r ^ 2 * (gm - D) + 2 * π * r * H * g) r) / (2 * π * r * H) = D / H + g / rho - g / r := by
  have hder : HasDerivAt (fun r ↦ (A - π * r ^ 2) * (gm + g * H / rho) + π * r ^ 2 * (gm - D) + 2 * π * r * H * g) _ r :=
    ((((((hasDerivAt_id' _).fun_pow 2).const_mul π).const_sub A).mul_const (gm + g * H / rho)).fun_add ((((hasDerivAt_id' _).fun_pow 2).const_mul π).mul_const (gm - D))).fun_add ((((hasDerivAt_id' _).const_mul (2 * π)).mul_const H).mul_const g)
  rw [hder.deriv]
  field_simp
  ring

/-- The free energy at the critical radius exceeds that at zero radius by F(Rcs) − F(0) = π·H·g·Rcs. -/
theorem excess_free_energy_at_critical_radius (rho H g D A gm Rcs : ℝ) (hrho : 0 < rho) (hH : 0 < H) (hg : 0 < g) (hD : 0 < D)
    (hA : 0 < A) (hgm : 0 < gm) (eRcs : Rcs = g / (D / H + g / rho)) :
    (A - π * Rcs ^ 2) * (gm + g * H / rho) + π * Rcs ^ 2 * (gm - D) + 2 * π * Rcs * H * g - ((A - π * 0 ^ 2) * (gm + g * H / rho) + π * 0 ^ 2 * (gm - D) + 2 * π * 0 * H * g) = π * H * g * Rcs := by
  subst eRcs
  field_simp
  ring

end DrivingPressureAndCriticalRadiusFree
